import Mathlib

/-!
# Exit Probabilities and Apparent Mobility in a Two-Dimensional Channel

A two-dimensional channel of length L joins a source at x = 0 to a drain at x = L. Its carriers are nondegenerate and independent, and the contacts absorb every carrier that arrives. In each interval dx that it crosses, a carrier reverses its x direction with probability dx/lm, where lm is the mean free path for backscattering, independent of energy. For a carrier at position x, hp is the probability of finally leaving at the drain if it is moving toward the drain, and hm is the same probability if it is moving toward the source. The factor a is q·v_T/(2kT), with elementary charge q, Boltzmann constant k, temperature T and v_T the equilibrium mean of |v_x|. To first order in the drain voltage, the apparent mobility is a·L·lm/(lm + L), the long-channel mobility is a·lm and the ballistic mobility is a·L.
-/

open Real

namespace ExitProbabilitiesAndApparentMobilityIn

/-- For carriers moving toward the drain, the probability (lm + x)/(lm + L) of leaving at the drain has the derivative (hp − hm)/lm with respect to x. -/
theorem deriv_exit_probability_toward_drain (x L lm hm hp : ℝ) (hx : 0 < x) (hL : 0 < L) (hlm : 0 < lm) (ehm : hm = x / (lm + L))
    (ehp : hp = (lm + x) / (lm + L)) :
    deriv (fun x ↦ (lm + x) / (lm + L)) x = (hp - hm) / lm := by
  subst ehp ehm
  have hder : HasDerivAt (fun x ↦ (lm + x) / (lm + L)) _ x :=
    ((hasDerivAt_id' _).const_add lm).div_const (lm + L)
  rw [hder.deriv]
  field_simp
  ring

/-- For carriers moving toward the source, the probability x/(lm + L) of leaving at the drain has the derivative (hp − hm)/lm with respect to x. -/
theorem deriv_exit_probability_toward_source (x L lm hm hp : ℝ) (hx : 0 < x) (hL : 0 < L) (hlm : 0 < lm) (ehm : hm = x / (lm + L))
    (ehp : hp = (lm + x) / (lm + L)) :
    deriv (fun x ↦ x / (lm + L)) x = (hp - hm) / lm := by
  subst ehp ehm
  have hder : HasDerivAt (fun x ↦ x / (lm + L)) _ x :=
    (hasDerivAt_id' _).div_const (lm + L)
  rw [hder.deriv]
  field_simp
  ring

/-- The reciprocal of the apparent mobility is the sum of the reciprocals of the long-channel mobility and the ballistic mobility. -/
theorem inv_apparent_mobility_eq_inv_long_channel_add_inv_ballistic (L lm a : ℝ) (hL : 0 < L) (hlm : 0 < lm) (ha : 0 < a) :
    1 / (a * L * lm / (lm + L)) = 1 / (a * lm) + 1 / (a * L) := by
  field_simp
  ring

end ExitProbabilitiesAndApparentMobilityIn
